import Mathlib

/-!
# The Fermi function in the imaginary-time Green's function of a free level

A free fermion level is in grand canonical equilibrium at temperature T > 0. Its real energy, measured from the chemical potential, is xi; b = 1/(k_B T) is the inverse thermal energy, and t is imaginary time. The Green's function obeys (∂/∂t + xi) G(t) = −δ(t), which leaves one constant open. The Kubo–Martin–Schwinger condition G(t − b) = −G(t), for 0 < t < b, fixes this constant as the Fermi function fs = 1/(exp(b·xi) + 1). The resulting branches are taken as given: Gpos = −exp(−xi·t)·(1 − fs) is G for 0 < t < b, and Gneg = exp(−xi·t)·fs is the expression that gives G for −b < t < 0. Derivatives are with respect to t. The statements about the expression Gneg alone evaluate it at t > 0.
-/

open Real

namespace TheFermiFunctionInTheImaginary

/-- For t > 0, the derivative of the positive-time branch Gpos with respect to t equals −xi·Gpos. -/
theorem positive_time_branch_solves_homogeneous_equation (b t xi fs Gpos : ℝ) (hb : 0 < b) (ht : 0 < t) (efs : fs = 1 / (exp (b * xi) + 1))
    (eGpos : Gpos = (-exp ((-xi) * t)) * (1 - fs)) :
    deriv (fun t ↦ (-exp ((-xi) * t)) * (1 - 1 / (exp (b * xi) + 1))) t = (-xi) * Gpos := by
  subst eGpos efs
  have hder : HasDerivAt (fun t ↦ (-exp ((-xi) * t)) * (1 - 1 / (exp (b * xi) + 1))) _ t :=
    ((hasDerivAt_id' _).const_mul (-xi)).exp.fun_neg.mul_const (1 - 1 / (exp (b * xi) + 1))
  rw [hder.deriv]
  ring

/-- The expression Gneg = exp(−xi·t)·fs of the negative-time branch, evaluated at t > 0, has the derivative −xi·Gneg with respect to t. -/
theorem negative_branch_expression_solves_homogeneous_equation (b t xi fs Gneg : ℝ) (hb : 0 < b) (ht : 0 < t) (efs : fs = 1 / (exp (b * xi) + 1))
    (eGneg : Gneg = exp ((-xi) * t) * fs) :
    deriv (fun t ↦ exp ((-xi) * t) * (1 / (exp (b * xi) + 1))) t = (-xi) * Gneg := by
  subst eGneg efs
  have hder : HasDerivAt (fun t ↦ exp ((-xi) * t) * (1 / (exp (b * xi) + 1))) _ t :=
    ((hasDerivAt_id' _).const_mul (-xi)).exp.mul_const (1 / (exp (b * xi) + 1))
  rw [hder.deriv]
  ring

/-- At t = 0, the positive-time branch minus the negative-time branch equals −1, that is, G(0⁺) − G(0⁻) = −1. -/
theorem branches_jump_by_minus_one_at_zero_time (b xi : ℝ) (hb : 0 < b) :
    (-exp ((-xi) * 0)) * (1 - 1 / (exp (b * xi) + 1)) - exp ((-xi) * 0) * (1 / (exp (b * xi) + 1)) = -1 := by
  norm_num

/-- For a level at the chemical potential, xi = 0, the positive-time branch equals −1/2 at every t > 0 and every positive temperature. -/
theorem positive_time_branch_at_fermi_surface_eq_neg_half (b t : ℝ) (hb : 0 < b) (ht : 0 < t) :
    (-exp ((-0) * t)) * (1 - 1 / (exp (b * 0) + 1)) = (-1) / 2 := by
  norm_num

/-- For xi = 0, the expression exp(−xi·t)·fs of the negative-time branch, evaluated at t > 0, equals 1/2 at every positive temperature. -/
theorem negative_branch_expression_at_fermi_surface_eq_half (b t : ℝ) (hb : 0 < b) (ht : 0 < t) :
    exp ((-0) * t) * (1 / (exp (b * 0) + 1)) = 1 / 2 := by
  norm_num

end TheFermiFunctionInTheImaginary
